import Mathlib

/-!
# Capture and emission times of a four-state oxide hole trap

An oxide hole trap jumps between stable states 1 (neutral) and 2 (positive) through metastable states A or B, with constant rates a (1→A), b (1→B) and, for X = A, B, rX (X→1), sX (X→2), uX (2→X). Write GX = rX+sX, qX = sX/GX and eta = uA/GA+uB/GB. The mean capture time (1→2), (1+a/GA+b/GB)/(a·qA+b·qB), and mean emission time (2→1), taue = (1+eta)/(uA·(1−qA)+uB·(1−qB)), are taken as given; tauA and tauB are the single-route capture times.

For GA = GB, starting in 1 with 2 absorbing, the decay rates are lp and lm. At time t, Sv is the probability of not yet having reached 2, and yv is the probability of A divided by a.

Charge-changing steps pass between parabolas Ls·z² and Ls·(z−1)²+dE, with configuration coordinate z, relaxation energy Ls, energy change dE and crossing point zc.
-/

open Real

namespace CaptureAndEmissionTimesOfA

/-- For distinct positive decay rates and t > 0, the scaled occupation y = (exp(−lm·t) − exp(−lp·t))/(lp − lm) satisfies dy/dt + (lp + lm)·y = S, where S = (lp·exp(−lm·t) − lm·exp(−lp·t))/(lp − lm) is the survival probability. -/
theorem survival_probability_from_scaled_occupation (t lp lm Sv yv : ℝ) (ht : 0 < t) (hlp : 0 < lp) (hlm : 0 < lm) (hne : lp - lm ≠ 0)
    (eSv : Sv = (lp * exp ((-lm) * t) - lm * exp ((-lp) * t)) / (lp - lm))
    (eyv : yv = (exp ((-lm) * t) - exp ((-lp) * t)) / (lp - lm)) :
    deriv (fun t ↦ (exp ((-lm) * t) - exp ((-lp) * t)) / (lp - lm)) t + (lp + lm) * yv = Sv := by
  subst eyv eSv
  have hder : HasDerivAt (fun t ↦ (exp ((-lm) * t) - exp ((-lp) * t)) / (lp - lm)) _ t :=
    (((hasDerivAt_id' _).const_mul (-lm)).exp.fun_sub ((hasDerivAt_id' _).const_mul (-lp)).exp).div_const (lp - lm)
  rw [hder.deriv]
  ring

/-- For distinct positive decay rates and t > 0, the arrival-time density −dS/dt of the two-exponential survival probability S equals lp·lm times the scaled occupation yv. -/
theorem arrival_density_proportional_to_scaled_occupation (t lp lm yv : ℝ) (ht : 0 < t) (hlp : 0 < lp) (hlm : 0 < lm) (hne : lp - lm ≠ 0)
    (eyv : yv = (exp ((-lm) * t) - exp ((-lp) * t)) / (lp - lm)) :
    -deriv (fun t ↦ (lp * exp ((-lm) * t) - lm * exp ((-lp) * t)) / (lp - lm)) t = lp * lm * yv := by
  subst eyv
  have hder : HasDerivAt (fun t ↦ (lp * exp ((-lm) * t) - lm * exp ((-lp) * t)) / (lp - lm)) _ t :=
    ((((hasDerivAt_id' _).const_mul (-lm)).exp.const_mul lp).fun_sub (((hasDerivAt_id' _).const_mul (-lp)).exp.const_mul lm)).div_const (lp - lm)
  rw [hder.deriv]
  ring

/-- For positive Ls and dE, the parabola Ls·(z − 1)² + dE has the energy (Ls + dE)²/(4·Ls) at zc = (Ls + dE)/(2·Ls). -/
theorem final_parabola_energy_at_crossing_point (Ls dE zc : ℝ) (hLs : 0 < Ls) (hdE : 0 < dE) (ezc : zc = (Ls + dE) / (2 * Ls)) :
    Ls * (zc - 1) ^ 2 + dE = (Ls + dE) ^ 2 / (4 * Ls) := by
  subst ezc
  field_simp
  ring

end CaptureAndEmissionTimesOfA
